import Mathlib

/-!
# Silicon balance and misfit energy in SiC precipitation

Dissolved carbon in silicon precipitates as SiC, taking up silicon self-interstitials. The crystal has NL lattice sites, NC of them occupied by carbon and the others by silicon, as well as NI interstitials and n formula units of SiC in the precipitate. A further xi formula units form, each replacing v lattice sites, where v is the volume of a SiC formula unit divided by that of a silicon site. No sites are created or removed elsewhere.

Without misfit, each formula unit absorbs bb = 2 − v interstitials. If it absorbs b instead, the misfit costs the elastic energy kap·(b − bb)²/2, with kap the stiffness constant. L is kT·ln S, where S > 1 is the interstitial site fraction divided by its equilibrium value. The part of the free energy per formula unit that depends on b or S is then −b·L + kap·(b − bb)²/2.
-/

open Real

namespace SiliconBalanceAndMisfitEnergyIn

/-- The total number of silicon atoms on lattice sites, in interstitials and in the precipitate stays the same when xi formula units of SiC form and each absorbs 2 − v interstitials. -/
theorem silicon_conserved_in_misfit_free_precipitation (NL NC NI n v xi : ℝ) (hNL : 0 < NL) (hNC : 0 < NC) (hNI : 0 < NI) (hn : 0 < n)
    (hv : 0 < v) (hxi : 0 < xi) :
    NL - v * xi - (NC - xi) + (NI - (2 - v) * xi) + (n + xi) = NL - NC + NI + n := by
  ring

/-- The derivative with respect to b of the free energy part −b·L + kap·(b − bb)²/2 is zero at b = bb + L/kap. -/
theorem free_energy_stationary_at_shifted_interstitial_uptake (kap bb L : ℝ) (hkap : 0 < kap) (hbb : 0 < bb) (hL : 0 < L) :
    deriv (fun b ↦ (-b) * L + kap * (b - bb) ^ 2 / 2) (bb + L / kap) = 0 := by
  have hder : HasDerivAt (fun b ↦ (-b) * L + kap * (b - bb) ^ 2 / 2) _ (bb + L / kap) :=
    ((hasDerivAt_id' _).fun_neg.mul_const L).fun_add (((((hasDerivAt_id' _).sub_const bb).fun_pow 2).const_mul kap).div_const 2)
  rw [hder.deriv]
  grind

/-- At an uptake of bb + L/kap interstitials per formula unit, the free energy part that depends on b or S equals −bb·L − L²/(2·kap). -/
theorem free_energy_at_shifted_interstitial_uptake (kap bb L : ℝ) (hkap : 0 < kap) (hbb : 0 < bb) (hL : 0 < L) :
    (-(bb + L / kap)) * L + kap * (bb + L / kap - bb) ^ 2 / 2 = (-bb) * L - L ^ 2 / (2 * kap) := by
  field_simp
  ring

end SiliconBalanceAndMisfitEnergyIn
